import Mathlib

/-!
# Onsager cavity: reaction field, feedback factor and local-field factor

A molecule with point dipole μ sits at the center of an empty sphere of radius aa in a uniform dielectric of relative permittivity ep, treated electrostatically. Em is the macroscopic field E unless stated otherwise, and mq = μ/(4πε₀). In the local field F (written y), μ = al·F + ga·F³/6, with bare polarizability al and hyperpolarizability ga; m0 is an optional permanent dipole. F = gE + fq·μ is cavity field plus reaction field, with g = 3ep/(2ep+1) and fq = 2(ep−1)/((2ep+1)·4πε₀·aa³). At distance r and angle θ from the field axis, the potential is (mq/r²−Fr)cosθ inside and (B/r²−Er)cosθ outside, with B = (3mq−(ep−1)aa³E)/(2ep+1). The squared molecular index s2 is defined by al/(4πε₀·aa³) = (s2−1)/(s2+2). The feedback factor is R = 1/(1−fq·al), and the local-field factor is L = gR. In a neat liquid the spheres account for the whole volume.
-/

open Real

namespace OnsagerCavityReactionFieldFeedbackFactor

/-- With the given F and B, the inner and outer potentials agree at r = aa, their common factor cosθ omitted. -/
theorem potential_continuous_at_cavity_wall (ep aa Em mq : ℝ) (hep : 0 < ep) (haa : 0 < aa) (hEm : 0 < Em) (hmq : 0 < mq) :
    mq / aa ^ 2 - (3 * ep * Em / (2 * ep + 1) + 2 * (ep - 1) * mq / ((2 * ep + 1) * aa ^ 3)) * aa = (3 * mq - (ep - 1) * aa ^ 3 * Em) / ((2 * ep + 1) * aa ^ 2) - Em * aa := by
  field_simp
  ring

/-- Here Em is the cavity field, and the response is linear. Inserting the dipole μ = (m0 + al·Em)/(1 − fq·al) into m0 + al·(Em + fq·μ) returns R·m0 + R·al·Em, so the permanent and induced parts carry the same factor R. -/
theorem feedback_enhanced_dipole_is_self_consistent (Em m0 fq al : ℝ) (hEm : 0 < Em) (hm0 : 0 < m0) (hfq : 0 < fq) (hal : 0 < al)
    (hne : 1 - fq * al ≠ 0) :
    m0 + al * (Em + fq * (m0 + al * Em) / (1 - fq * al)) = m0 / (1 - fq * al) + al * Em / (1 - fq * al) := by
  grind

/-- Written with the permittivity and the squared molecular index, 1/R = 1 − fq·al equals 3(2ep + s2)/((2ep + 1)(s2 + 2)). -/
theorem inverse_feedback_factor_from_molecular_index (ep s2 : ℝ) (hep : 0 < ep) (hs2 : 0 < s2) :
    1 - 2 * (ep - 1) * (s2 - 1) / ((2 * ep + 1) * (s2 + 2)) = 3 * (2 * ep + s2) / ((2 * ep + 1) * (s2 + 2)) := by
  field_simp
  ring

/-- For the neat-liquid condition ep − 1 = 3ep(s2 − 1)/(2ep + s2), the difference of the two sides, with the denominator cleared, factors as (2ep + 1)(ep − s2). -/
theorem neat_liquid_consistency_condition_factorizes (ep s2 : ℝ) (hep : 0 < ep) (hs2 : 0 < s2) :
    (ep - 1) * (2 * ep + s2) - 3 * ep * (s2 - 1) = (2 * ep + 1) * (ep - s2) := by
  ring

/-- At s2 = ep, as in the neat liquid, the local-field factor L = ep(s2 + 2)/(2ep + s2) equals the Lorentz factor (ep + 2)/3. -/
theorem neat_liquid_local_field_factor_is_lorentz_factor (ep : ℝ) (hep : 0 < ep) :
    ep * (ep + 2) / (2 * ep + ep) = (ep + 2) / 3 := by
  field_simp
  ring

/-- At s2 = ep, the feedback factor R = (2ep + 1)(s2 + 2)/(3(2ep + s2)) equals 1 + 2(ep − 1)²/(9ep). -/
theorem neat_liquid_feedback_factor (ep : ℝ) (hep : 0 < ep) :
    (2 * ep + 1) * (ep + 2) / (3 * (2 * ep + ep)) = 1 + 2 * (ep - 1) ^ 2 / (9 * ep) := by
  field_simp
  ring

/-- At zero local field, the derivative of the dipole μ divided by that of the cavity field y − fq·μ, both taken with respect to the local field y, equals al/(1 − fq·al) = R·al. -/
theorem reaction_field_polarizability_is_feedback_factor_times_bare (ga fq al : ℝ) (hga : 0 < ga) (hfq : 0 < fq) (hal : 0 < al)
    (hne : deriv (fun y ↦ y - fq * (al * y + ga * y ^ 3 / 6)) 0 ≠ 0) (hne1 : 1 - fq * al ≠ 0) :
    deriv (fun y ↦ al * y + ga * y ^ 3 / 6) 0 / deriv (fun y ↦ y - fq * (al * y + ga * y ^ 3 / 6)) 0 = al / (1 - fq * al) := by
  have hder1 : HasDerivAt (fun y ↦ al * y + ga * y ^ 3 / 6) _ 0 :=
    ((hasDerivAt_id' _).const_mul al).fun_add ((((hasDerivAt_id' _).fun_pow 3).const_mul ga).div_const 6)
  have hder2 : HasDerivAt (fun y ↦ y - fq * (al * y + ga * y ^ 3 / 6)) _ 0 :=
    (hasDerivAt_id' _).fun_sub ((((hasDerivAt_id' _).const_mul al).fun_add ((((hasDerivAt_id' _).fun_pow 3).const_mul ga).div_const 6)).const_mul fq)
  rw [hder1.deriv, hder2.deriv]
  ring

/-- In the neat liquid, the contribution of the linear induced dipole al·L·Em to the outer coefficient B equals (ep − 1)aa³·Em/(2ep + 1), the term subtracted in B for the empty cavity. -/
theorem neat_liquid_linear_dipole_cancels_cavity_term (ep aa Em : ℝ) (hep : 0 < ep) (haa : 0 < aa) (hEm : 0 < Em) :
    3 * ep / (2 * ep + 1) / ep * aa ^ 3 * (ep - 1) / (ep + 2) * (ep + 2) / 3 * Em = (ep - 1) * aa ^ 3 * Em / (2 * ep + 1) := by
  field_simp

end OnsagerCavityReactionFieldFeedbackFactor
